import Mathlib

/-!
# Coulomb integrals of d electrons in Racah parameters (Mn²⁺, 3d⁵)

The free Mn²⁺ ion is modelled by the configuration 3d⁵, with one radial function shared by all d orbitals m = −2, …, 2. The Coulomb integral of orbitals m and n is taken to be the Slater expansion F⁽⁰⁾ + a₂(m)a₂(n)F⁽²⁾ + a₄(m)a₄(n)F⁽⁴⁾, where aₖ(m) is the average of the Legendre polynomial Pₖ(cos θ) over |Y₂ₘ|².

Fk0, Fk2, Fk4 are the Slater integrals F⁽⁰⁾, F⁽²⁾, F⁽⁴⁾. The Racah parameters A, B, C, assumed positive, are related to them by Fk0 = A + 7C/5, Fk2 = 49B + 7C, Fk4 = 63C/5. For |m| = 0, 1, 2, the averages a₂(m) are q20, q21, q22 and the averages a₄(m) are q40, q41, q42; their values are premises. J22, J21, J20, J11, J10, J00 are the Coulomb integrals, labelled by |m| and |n|, which the hypotheses write in terms of A, B, C.
-/

open Real

namespace CoulombIntegralsOfDElectronsIn

/-- For two d orbitals that both have |m| = 2, the Slater expansion of the Coulomb integral equals A + 4B + 2C. -/
theorem coulomb_integral_22_in_racah_parameters (A B C Fk0 Fk2 Fk4 J22 q22 q42 : ℝ) (hA : 0 < A) (hB : 0 < B) (hC : 0 < C)
    (eFk0 : Fk0 = A + 7 * C / 5) (eFk2 : Fk2 = 49 * B + 7 * C) (eFk4 : Fk4 = 63 * C / 5)
    (eJ22 : J22 = A + 4 * B + 2 * C) (eq22 : q22 = (-2) / 7) (eq42 : q42 = 1 / 21) :
    Fk0 + q22 * q22 * Fk2 + q42 * q42 * Fk4 = J22 := by
  subst eq42 eq22 eJ22 eFk4 eFk2 eFk0
  ring

/-- For d orbitals with |m| = 2 and |n| = 1, the Slater expansion of the Coulomb integral equals A − 2B + C. -/
theorem coulomb_integral_21_in_racah_parameters (A B C Fk0 Fk2 Fk4 J21 q21 q22 q41 q42 : ℝ) (hA : 0 < A) (hB : 0 < B) (hC : 0 < C)
    (eFk0 : Fk0 = A + 7 * C / 5) (eFk2 : Fk2 = 49 * B + 7 * C) (eFk4 : Fk4 = 63 * C / 5)
    (eJ21 : J21 = A - 2 * B + C) (eq21 : q21 = 1 / 7) (eq22 : q22 = (-2) / 7)
    (eq41 : q41 = (-4) / 21) (eq42 : q42 = 1 / 21) :
    Fk0 + q22 * q21 * Fk2 + q42 * q41 * Fk4 = J21 := by
  subst eq42 eq41 eq22 eq21 eJ21 eFk4 eFk2 eFk0
  ring

/-- For d orbitals with |m| = 2 and n = 0, the Slater expansion of the Coulomb integral equals A − 4B + C. -/
theorem coulomb_integral_20_in_racah_parameters (A B C Fk0 Fk2 Fk4 J20 q20 q22 q40 q42 : ℝ) (hA : 0 < A) (hB : 0 < B) (hC : 0 < C)
    (eFk0 : Fk0 = A + 7 * C / 5) (eFk2 : Fk2 = 49 * B + 7 * C) (eFk4 : Fk4 = 63 * C / 5)
    (eJ20 : J20 = A - 4 * B + C) (eq20 : q20 = 2 / 7) (eq22 : q22 = (-2) / 7)
    (eq40 : q40 = 6 / 21) (eq42 : q42 = 1 / 21) :
    Fk0 + q22 * q20 * Fk2 + q42 * q40 * Fk4 = J20 := by
  subst eq42 eq40 eq22 eq20 eJ20 eFk4 eFk2 eFk0
  ring

/-- For two d orbitals that both have |m| = 1, the Slater expansion of the Coulomb integral equals A + B + 2C. -/
theorem coulomb_integral_11_in_racah_parameters (A B C Fk0 Fk2 Fk4 J11 q21 q41 : ℝ) (hA : 0 < A) (hB : 0 < B) (hC : 0 < C)
    (eFk0 : Fk0 = A + 7 * C / 5) (eFk2 : Fk2 = 49 * B + 7 * C) (eFk4 : Fk4 = 63 * C / 5)
    (eJ11 : J11 = A + B + 2 * C) (eq21 : q21 = 1 / 7) (eq41 : q41 = (-4) / 21) :
    Fk0 + q21 * q21 * Fk2 + q41 * q41 * Fk4 = J11 := by
  subst eq41 eq21 eJ11 eFk4 eFk2 eFk0
  ring

/-- For d orbitals with |m| = 1 and n = 0, the Slater expansion of the Coulomb integral equals A + 2B + C. -/
theorem coulomb_integral_10_in_racah_parameters (A B C Fk0 Fk2 Fk4 J10 q20 q21 q40 q41 : ℝ) (hA : 0 < A) (hB : 0 < B) (hC : 0 < C)
    (eFk0 : Fk0 = A + 7 * C / 5) (eFk2 : Fk2 = 49 * B + 7 * C) (eFk4 : Fk4 = 63 * C / 5)
    (eJ10 : J10 = A + 2 * B + C) (eq20 : q20 = 2 / 7) (eq21 : q21 = 1 / 7)
    (eq40 : q40 = 6 / 21) (eq41 : q41 = (-4) / 21) :
    Fk0 + q21 * q20 * Fk2 + q41 * q40 * Fk4 = J10 := by
  subst eq41 eq40 eq21 eq20 eJ10 eFk4 eFk2 eFk0
  ring

/-- For the d orbital m = 0 with itself, the Slater expansion of the Coulomb integral equals A + 4B + 3C. -/
theorem coulomb_integral_00_in_racah_parameters (A B C Fk0 Fk2 Fk4 J00 q20 q40 : ℝ) (hA : 0 < A) (hB : 0 < B) (hC : 0 < C)
    (eFk0 : Fk0 = A + 7 * C / 5) (eFk2 : Fk2 = 49 * B + 7 * C) (eFk4 : Fk4 = 63 * C / 5)
    (eJ00 : J00 = A + 4 * B + 3 * C) (eq20 : q20 = 2 / 7) (eq40 : q40 = 6 / 21) :
    Fk0 + q20 * q20 * Fk2 + q40 * q40 * Fk4 = J00 := by
  subst eq40 eq20 eJ00 eFk4 eFk2 eFk0
  ring

/-- The Coulomb integrals of an orbital with |m| = 2 with the five d orbitals, itself included, add up to 5A + 7C. -/
theorem coulomb_sum_over_d_shell_for_m2 (A B C J20 J21 J22 : ℝ) (hA : 0 < A) (hB : 0 < B) (hC : 0 < C)
    (eJ20 : J20 = A - 4 * B + C) (eJ21 : J21 = A - 2 * B + C)
    (eJ22 : J22 = A + 4 * B + 2 * C) :
    2 * J22 + 2 * J21 + J20 = 5 * A + 7 * C := by
  subst eJ22 eJ21 eJ20
  ring

/-- The Coulomb integrals of an orbital with |m| = 1 with the five d orbitals, itself included, add up to 5A + 7C. -/
theorem coulomb_sum_over_d_shell_for_m1 (A B C J10 J11 J21 : ℝ) (hA : 0 < A) (hB : 0 < B) (hC : 0 < C)
    (eJ10 : J10 = A + 2 * B + C) (eJ11 : J11 = A + B + 2 * C) (eJ21 : J21 = A - 2 * B + C) :
    2 * J21 + 2 * J11 + J10 = 5 * A + 7 * C := by
  subst eJ21 eJ11 eJ10
  ring

/-- The Coulomb integrals of the orbital m = 0 with the five d orbitals, itself included, add up to 5A + 7C. -/
theorem coulomb_sum_over_d_shell_for_m0 (A B C J00 J10 J20 : ℝ) (hA : 0 < A) (hB : 0 < B) (hC : 0 < C)
    (eJ00 : J00 = A + 4 * B + 3 * C) (eJ10 : J10 = A + 2 * B + C)
    (eJ20 : J20 = A - 4 * B + C) :
    2 * J20 + 2 * J10 + J00 = 5 * A + 7 * C := by
  subst eJ20 eJ10 eJ00
  ring

end CoulombIntegralsOfDElectronsIn
